import Mathlib

/-!
# Stretching of the crust over a clamped circular blister

Vapor pressure lifts a resist crust, a thin, isotropic elastic plate without initial stress, clamped at the blister radius a. Ym is its Young's modulus, th its thickness and nu its Poisson ratio (here nu > 0, nu ≠ 1). At distance r from the axis, with s = r²/a², the small deflection due to bending alone is w = Amp·(1 − s)², so Amp is the central height. With Föppl–von Kármán strains, this shape gives the radial and hoop membrane forces per unit length

N_r = (Ym·th·Amp²/a²)(Cc − s + 2s²/3 − s³/6),
N_θ = (Ym·th·Amp²/a²)(Cc − 3s + 10s²/3 − 7s³/6),

where Cc is an integration constant. Zero radial displacement at the rim means N_θ = nu·N_r there. Um is the leading-order stretching energy of the mid-plane. The theorems are algebraic, with the energy integrals over 0 ≤ r ≤ a entering already evaluated.
-/

open Real

namespace StretchingOfTheCrustOverA

/-- With the integration constant (5 − 3·nu)/(6(1 − nu)), the hoop membrane force at the rim r = a equals nu times the radial membrane force there. -/
theorem membrane_forces_satisfy_rim_condition (a Ym th Amp nu : ℝ) (ha : 0 < a) (hYm : 0 < Ym) (hth : 0 < th) (hAmp : 0 < Amp)
    (hnu : 0 < nu) (hne : 6 * (1 - nu) ≠ 0) :
    Ym * th * Amp ^ 2 / a ^ 2 * ((5 - 3 * nu) / (6 * (1 - nu)) - 3 * a ^ 2 / a ^ 2 + 10 * a ^ 4 / (3 * a ^ 4) - 7 * a ^ 6 / (6 * a ^ 6)) = nu * (Ym * th * Amp ^ 2 / a ^ 2 * ((5 - 3 * nu) / (6 * (1 - nu)) - a ^ 2 / a ^ 2 + 2 * a ^ 4 / (3 * a ^ 4) - a ^ 6 / (6 * a ^ 6))) := by
  grind

/-- For Cc = (5 − 3·nu)/(6(1 − nu)), the expression quadratic in Cc that stands for the energy integral (π/(Ym·th))∫(N_r² + N_θ² − 2·nu·N_r·N_θ) r dr equals Um = π(23 − 9·nu)·Ym·th·Amp⁴/(126(1 − nu)a²). -/
theorem stretching_energy_from_both_membrane_forces (a Ym th Amp nu Cc Um : ℝ) (ha : 0 < a) (hYm : 0 < Ym) (hth : 0 < th) (hAmp : 0 < Amp)
    (hnu : 0 < nu) (hne : 6 * (1 - nu) ≠ 0) (hne1 : 126 * (1 - nu) * a ^ 2 ≠ 0)
    (eCc : Cc = (5 - 3 * nu) / (6 * (1 - nu)))
    (eUm : Um = π * (23 - 9 * nu) * Ym * th * Amp ^ 4 / (126 * (1 - nu) * a ^ 2)) :
    π * Ym * th * Amp ^ 4 / (2 * a ^ 2) * (2 * Cc ^ 2 - 2 * Cc + 9 / 14 - 2 * nu * (Cc - 1 / 2) ^ 2) = Um := by
  subst eUm eCc
  grind

/-- For Cc = (5 − 3·nu)/(6(1 − nu)), the expression (4π·Ym·th·Amp⁴/a²)(Cc/12 − 1/42), which stands for the energy integral (π/2)∫N_r (dw/dr)² r dr, equals Um = π(23 − 9·nu)·Ym·th·Amp⁴/(126(1 − nu)a²). -/
theorem stretching_energy_from_radial_force_and_slope (a Ym th Amp nu Cc Um : ℝ) (ha : 0 < a) (hYm : 0 < Ym) (hth : 0 < th) (hAmp : 0 < Amp)
    (hnu : 0 < nu) (hne : 6 * (1 - nu) ≠ 0) (hne1 : 126 * (1 - nu) * a ^ 2 ≠ 0)
    (eCc : Cc = (5 - 3 * nu) / (6 * (1 - nu)))
    (eUm : Um = π * (23 - 9 * nu) * Ym * th * Amp ^ 4 / (126 * (1 - nu) * a ^ 2)) :
    4 * π * Ym * th * Amp ^ 4 / a ^ 2 * (Cc / 12 - 1 / 42) = Um := by
  subst eUm eCc
  grind

end StretchingOfTheCrustOverA
